import Mathlib

/-!
# Reflectance fringes of a thinning transparent film

A flat, homogeneous, transparent film on unchanging layers is thinned by polishing while monochromatic laser light reflects from it. The reflectance passes through one fringe each time the round-trip phase in the film changes by 2π.

In deriv_reflectance_wrt_cos_phase, g is the amplitude reflection coefficient of the film's top face for light from the ambient, p is the magnitude of the amplitude reflection coefficient at its bottom face, and C is the cosine of the total phase, which is the round-trip phase in the film plus the reflection phase at the bottom face.

In log_deriv_fringe_thickness_wrt_index, L is the vacuum wavelength, nn is the refractive index of the film, and p is n₀ sin θ, with n₀ the refractive index of the ambient and θ the angle of incidence there, measured from the normal. The thickness lost per fringe is L / (2√(nn² − p²)).
-/

open Real

namespace ReflectanceFringesOfAThinningTransparent

/-- For positive g, p and C, the derivative of the reflectance with respect to the cosine C of the total phase is 2gp(1 − g²)(1 − p²) / (1 + g²p² + 2gpC)². -/
theorem deriv_reflectance_wrt_cos_phase (g p C : ℝ) (hg : 0 < g) (hp : 0 < p) (hC : 0 < C) :
    deriv (fun C ↦ (g ^ 2 + p ^ 2 + 2 * g * p * C) / (1 + g ^ 2 * p ^ 2 + 2 * g * p * C)) C = 2 * g * p * (1 - g ^ 2) * (1 - p ^ 2) / (1 + g ^ 2 * p ^ 2 + 2 * g * p * C) ^ 2 := by
  have hder : HasDerivAt (fun C ↦ (g ^ 2 + p ^ 2 + 2 * g * p * C) / (1 + g ^ 2 * p ^ 2 + 2 * g * p * C)) _ C :=
    (((hasDerivAt_id' _).const_mul (2 * g * p)).const_add (g ^ 2 + p ^ 2)).fun_div (((hasDerivAt_id' _).const_mul (2 * g * p)).const_add (1 + g ^ 2 * p ^ 2)) (by positivity)
  rw [hder.deriv]
  ring

/-- The derivative of the natural logarithm of the film thickness lost per fringe with respect to the film's refractive index nn is −nn / (nn² − p²). -/
theorem log_deriv_fringe_thickness_wrt_index (p L nn : ℝ) (hp : 0 < p) (hL : 0 < L) (hnn : 0 < nn) (hne : 2 * √(nn ^ 2 - p ^ 2) ≠ 0)
    (hne1 : nn ^ 2 - p ^ 2 ≠ 0) :
    deriv (fun nn ↦ log (L / (2 * √(nn ^ 2 - p ^ 2)))) nn = (-nn) / (nn ^ 2 - p ^ 2) := by
  have hder : HasDerivAt (fun nn ↦ log (L / (2 * √(nn ^ 2 - p ^ 2)))) _ nn :=
    ((hasDerivAt_const _ L).fun_div (((((hasDerivAt_id' _).fun_pow 2).sub_const (p ^ 2)).sqrt hne1).const_mul 2) hne).log (by positivity)
  rw [hder.deriv]
  grind

end ReflectanceFringesOfAThinningTransparent
